import Mathlib

/-!
# Temperature dependence of two factors in phonon-assisted absorption in silicon

Near-infrared light creates electron–hole pairs in silicon with the absorption or emission of a phonon. In a model with parabolic bands and one intermediate state at the direct gap E_d, the absorption coefficient is α = A[n·W_a² + (n+1)·W_e²]. Here n is the phonon occupation, W_a and W_e are the energies left for the pair after phonon absorption and emission, and A = C/(E_d − hν)², with C constant.

In the theorems, t is the absolute temperature and p = E_p/k is the constant phonon energy divided by Boltzmann's constant, so n = 1/(exp(p/t) − 1). The direct gap is assumed to shrink linearly on heating, E_d = q − r·t, where q is its value extrapolated to t = 0 and r = −dE_d/dt > 0. The fixed photon energy hν is v, and log is the natural logarithm.
-/

open Real

namespace TemperatureDependenceOfTwoFactorsIn

/-- The logarithmic temperature derivative of the phonon occupation n = 1/(exp(p/t) − 1) is (n + 1)·p/t². -/
theorem log_deriv_phonon_occupation (t p : ℝ) (ht : 0 < t) (hp : 0 < p) (hne : exp (p / t) - 1 ≠ 0) :
    deriv (fun t ↦ log (1 / (exp (p / t) - 1))) t = (1 / (exp (p / t) - 1) + 1) * p / t ^ 2 := by
  have hder : HasDerivAt (fun t ↦ log (1 / (exp (p / t) - 1))) _ t :=
    ((hasDerivAt_const _ 1).fun_div (((hasDerivAt_const _ p).fun_div (hasDerivAt_id' _) (by positivity)).exp.sub_const 1) hne).log (by positivity)
  rw [hder.deriv]
  field_simp
  ring

/-- For a direct gap E_d = q − r·t different from the photon energy v, the logarithmic temperature derivative of the factor 1/(E_d − v)² in the absorption prefactor is 2r/(E_d − v). -/
theorem log_deriv_prefactor_of_linear_direct_gap (t q r v : ℝ) (ht : 0 < t) (hq : 0 < q) (hr : 0 < r) (hv : 0 < v)
    (hne : (q - r * t - v) ^ 2 ≠ 0) (hne1 : q - r * t - v ≠ 0) :
    deriv (fun t ↦ log (1 / (q - r * t - v) ^ 2)) t = 2 * r / (q - r * t - v) := by
  have hder : HasDerivAt (fun t ↦ log (1 / (q - r * t - v) ^ 2)) _ t :=
    ((hasDerivAt_const _ 1).fun_div (((((hasDerivAt_id' _).const_mul r).const_sub q).sub_const v).fun_pow 2) hne).log (by positivity)
  rw [hder.deriv]
  field_simp
  ring

end TemperatureDependenceOfTwoFactorsIn
